import Mathlib

/-!
# Radial displacement of a film-coated wafer clamped flat

A flat, isotropic elastic wafer of radius Ro and thickness t has Young's modulus Y and Poisson ratio nu. Its stretching stiffness is C = Y·t/(1 − nu²), its bending stiffness is D = Y·t³/(12(1 − nu²)), and g = (1 − nu)/(1 + nu). A thin film covers the wafer out to radius a and carries the uniform tensile force per length s0; the ring beyond a is bare. The wafer is clamped flat without friction. Displacements are radial, refer to the mid-plane, count positive outwards and are measured from the wafer before deposition. uo is the displacement at radius r in the bare ring. The displacement formulas for the coated area and the bare ring are taken as given.
-/

open Real

namespace RadialDisplacementOfAFilmCoated

/-- Twice the bending stiffness, divided by the product of thickness and stretching stiffness, equals one sixth of the wafer thickness. -/
theorem stiffness_ratio_eq_sixth_of_thickness (Y nu t C D : ℝ) (hY : 0 < Y) (hnu : 0 < nu) (ht : 0 < t) (hne : 1 - nu ^ 2 ≠ 0)
    (hne1 : 12 * (1 - nu ^ 2) ≠ 0) (hne2 : t * C ≠ 0) (eC : C = Y * t / (1 - nu ^ 2))
    (eD : D = Y * t ^ 3 / (12 * (1 - nu ^ 2))) :
    2 * D / (t * C) = t / 6 := by
  subst eD eC
  field_simp
  ring

/-- At the film edge, the displacement formula for the coated area and the one for the bare ring give the same value. -/
theorem displacement_formulas_agree_at_film_edge (Y nu t a Ro s0 : ℝ) (hY : 0 < Y) (hnu : 0 < nu) (ht : 0 < t) (ha : 0 < a) (hRo : 0 < Ro)
    (hs0 : 0 < s0) (hne : 2 * (Y * t / (1 - nu ^ 2)) ≠ 0) (hne1 : 1 - nu ^ 2 ≠ 0) :
    (-s0) * a / (2 * (Y * t / (1 - nu ^ 2))) * (1 + (1 - nu) / (1 + nu) * a ^ 2 / Ro ^ 2) = (-s0) * a ^ 2 / (2 * (Y * t / (1 - nu ^ 2))) * (1 / a + (1 - nu) / (1 + nu) * a / Ro ^ 2) := by
  field_simp

/-- Subtracting from the displacement in the bare ring a change of scale matched to the displacement at the film edge leaves s0·(r − a²/r)/(2C). -/
theorem bare_ring_remainder_after_scale_correction (Y nu t r a Ro s0 C g uo : ℝ) (hY : 0 < Y) (hnu : 0 < nu) (ht : 0 < t) (hr : 0 < r)
    (ha : 0 < a) (hRo : 0 < Ro) (hs0 : 0 < s0) (hne : 1 - nu ^ 2 ≠ 0) (hne1 : 2 * C ≠ 0)
    (hne2 : 2 * (Y * t / (1 - nu ^ 2)) ≠ 0) (eC : C = Y * t / (1 - nu ^ 2))
    (eg : g = (1 - nu) / (1 + nu))
    (euo : uo = (-s0) * a ^ 2 / (2 * C) * (1 / r + g * r / Ro ^ 2)) :
    uo - r * ((-s0) * a / (2 * (Y * t / (1 - nu ^ 2))) * (1 + (1 - nu) / (1 + nu) * a ^ 2 / Ro ^ 2)) / a = s0 * (r - a ^ 2 / r) / (2 * C) := by
  subst euo eg eC
  field_simp
  ring

/-- Compared with a fully coated wafer, a film that ends at radius a gives a displacement in the coated area that is smaller by the fraction (1 − nu)/2 · (1 − a²/Ro²). -/
theorem relative_reduction_of_coated_area_displacement (nu a Ro g : ℝ) (hnu : 0 < nu) (ha : 0 < a) (hRo : 0 < Ro) (hne : 1 + g ≠ 0)
    (eg : g = (1 - nu) / (1 + nu)) :
    1 - (1 + g * a ^ 2 / Ro ^ 2) / (1 + g) = (1 - nu) / 2 * (1 - a ^ 2 / Ro ^ 2) := by
  subst eg
  field_simp
  ring

end RadialDisplacementOfAFilmCoated
